import Mathlib

/-!
# Coherent two-phase LiFePO₄ plate with an elastic backing

A flat plate of coherent FePO₄ (α) and LiFePO₄ (β) layers is bonded to a lithium-free backing. Both phases are isotropic, with shear modulus g and Poisson ratio n; s is an equibiaxial in-plane elastic strain. The in-plane misfit is ε₀c, where c is the filled fraction of lithium sites. Its mean is y, its values in α and β are p and q, and w = (y − p)/(q − p) is the β fraction. All layers and the backing share one in-plane strain, which is x in units of ε₀. With Y = 2g(1 + n)/(1 − n) and site volume Ω, k = ΩYε₀². The backing-to-plate ratio of biaxial modulus times thickness is r. The stress-free free energy per site is modelled as f(c) = B(c − p)²(c − q)² + mc − kc², with B > 0, so m is the slope of the common tangent to f + kc². Trial compositions of α and β are a and b.
-/

open Real

namespace CoherentTwoPhaseLifepoPlateWith

/-- The isotropic elastic energy density for two equal in-plane strains s and the normal strain −2ns/(1 − n) equals 2g(1 + n)/(1 − n) · s². -/
theorem equibiaxial_elastic_energy_density (s n g : ℝ) (hs : 0 < s) (hn : 0 < n) (hg : 0 < g) (hne : 1 - 2 * n ≠ 0)
    (hne1 : 1 - n ≠ 0) :
    2 * g * n / (1 - 2 * n) * (2 * s + (-2) * n * s / (1 - n)) ^ 2 / 2 + g * (2 * s ^ 2 + ((-2) * n * s / (1 - n)) ^ 2) = 2 * g * (1 + n) / (1 - n) * s ^ 2 := by
  field_simp
  ring

/-- The elastic energy per site of plate and backing has zero derivative with respect to the common scaled strain x at x = y/(1 + r). -/
theorem elastic_energy_stationary_at_common_strain (r k p q y : ℝ) (hr : 0 < r) (hk : 0 < k) (hp : 0 < p) (hq : 0 < q) (hy : 0 < y)
    (hne : q - p ≠ 0) :
    deriv (fun x ↦ k * ((1 - (y - p) / (q - p)) * (x - p) ^ 2 + (y - p) / (q - p) * (x - q) ^ 2 + r * x ^ 2)) (y / (1 + r)) = 0 := by
  have hder : HasDerivAt (fun x ↦ k * ((1 - (y - p) / (q - p)) * (x - p) ^ 2 + (y - p) / (q - p) * (x - q) ^ 2 + r * x ^ 2)) _ (y / (1 + r)) :=
    ((((((hasDerivAt_id' _).sub_const p).fun_pow 2).const_mul (1 - (y - p) / (q - p))).fun_add ((((hasDerivAt_id' _).sub_const q).fun_pow 2).const_mul ((y - p) / (q - p)))).fun_add (((hasDerivAt_id' _).fun_pow 2).const_mul r)).const_mul k
  rw [hder.deriv]
  field_simp
  ring

/-- At the scaled strain y/(1 + r), the elastic energy per site equals k times the phase-weighted mean of c², minus ky²/(1 + r). -/
theorem elastic_energy_at_common_strain (r k p q y w : ℝ) (hr : 0 < r) (hk : 0 < k) (hp : 0 < p) (hq : 0 < q) (hy : 0 < y)
    (hne : q - p ≠ 0) (ew : w = (y - p) / (q - p)) :
    k * ((1 - (y - p) / (q - p)) * (y / (1 + r) - p) ^ 2 + (y - p) / (q - p) * (y / (1 + r) - q) ^ 2 + r * (y / (1 + r)) ^ 2) = k * ((1 - w) * p ^ 2 + w * q ^ 2) - k * y ^ 2 / (1 + r) := by
  subst ew
  field_simp
  ring

/-- With the mean filling y and the β composition q held fixed, the total energy per site in the model has zero derivative with respect to the α composition a at a = p. -/
theorem energy_stationary_in_alpha_composition (r k p q y B m : ℝ) (hr : 0 < r) (hk : 0 < k) (hp : 0 < p) (hq : 0 < q) (hy : 0 < y)
    (hB : 0 < B) (hm : 0 < m) (hne : q - p ≠ 0) :
    deriv (fun a ↦ (1 - (y - a) / (q - a)) * (B * (a - p) ^ 2 * (a - q) ^ 2 + m * a - k * a ^ 2 + k * a ^ 2) + (y - a) / (q - a) * (B * (q - p) ^ 2 * (q - q) ^ 2 + m * q - k * q ^ 2 + k * q ^ 2) - k * y ^ 2 / (1 + r)) p = 0 := by
  have hder : HasDerivAt (fun a ↦ (1 - (y - a) / (q - a)) * (B * (a - p) ^ 2 * (a - q) ^ 2 + m * a - k * a ^ 2 + k * a ^ 2) + (y - a) / (q - a) * (B * (q - p) ^ 2 * (q - q) ^ 2 + m * q - k * q ^ 2 + k * q ^ 2) - k * y ^ 2 / (1 + r)) _ p :=
    ((((((hasDerivAt_id' _).const_sub y).fun_div ((hasDerivAt_id' _).const_sub q) (by positivity)).const_sub 1).fun_mul ((((((((hasDerivAt_id' _).sub_const p).fun_pow 2).const_mul B).fun_mul (((hasDerivAt_id' _).sub_const q).fun_pow 2)).fun_add ((hasDerivAt_id' _).const_mul m)).fun_sub (((hasDerivAt_id' _).fun_pow 2).const_mul k)).fun_add (((hasDerivAt_id' _).fun_pow 2).const_mul k))).fun_add ((((hasDerivAt_id' _).const_sub y).fun_div ((hasDerivAt_id' _).const_sub q) (by positivity)).mul_const (B * (q - p) ^ 2 * (q - q) ^ 2 + m * q - k * q ^ 2 + k * q ^ 2))).sub_const (k * y ^ 2 / (1 + r))
  rw [hder.deriv]
  field_simp
  ring

/-- With the mean filling y and the α composition p held fixed, the total energy per site in the model has zero derivative with respect to the β composition b at b = q. -/
theorem energy_stationary_in_beta_composition (r k p q y B m : ℝ) (hr : 0 < r) (hk : 0 < k) (hp : 0 < p) (hq : 0 < q) (hy : 0 < y)
    (hB : 0 < B) (hm : 0 < m) (hne : q - p ≠ 0) :
    deriv (fun b ↦ (1 - (y - p) / (b - p)) * (B * (p - p) ^ 2 * (p - q) ^ 2 + m * p - k * p ^ 2 + k * p ^ 2) + (y - p) / (b - p) * (B * (b - p) ^ 2 * (b - q) ^ 2 + m * b - k * b ^ 2 + k * b ^ 2) - k * y ^ 2 / (1 + r)) q = 0 := by
  have hder : HasDerivAt (fun b ↦ (1 - (y - p) / (b - p)) * (B * (p - p) ^ 2 * (p - q) ^ 2 + m * p - k * p ^ 2 + k * p ^ 2) + (y - p) / (b - p) * (B * (b - p) ^ 2 * (b - q) ^ 2 + m * b - k * b ^ 2 + k * b ^ 2) - k * y ^ 2 / (1 + r)) _ q :=
    (((((hasDerivAt_const _ (y - p)).fun_div ((hasDerivAt_id' _).sub_const p) (by positivity)).const_sub 1).mul_const (B * (p - p) ^ 2 * (p - q) ^ 2 + m * p - k * p ^ 2 + k * p ^ 2)).fun_add (((hasDerivAt_const _ (y - p)).fun_div ((hasDerivAt_id' _).sub_const p) (by positivity)).fun_mul ((((((((hasDerivAt_id' _).sub_const p).fun_pow 2).const_mul B).fun_mul (((hasDerivAt_id' _).sub_const q).fun_pow 2)).fun_add ((hasDerivAt_id' _).const_mul m)).fun_sub (((hasDerivAt_id' _).fun_pow 2).const_mul k)).fun_add (((hasDerivAt_id' _).fun_pow 2).const_mul k)))).sub_const (k * y ^ 2 / (1 + r))
  rw [hder.deriv]
  field_simp
  ring

end CoherentTwoPhaseLifepoPlateWith
